import Mathlib

/-!
# Facet conductance and critical densities in a film of touching doped nanocrystals

Doped semiconductor grains touch at flat discs of radius rho. At zero temperature, electrons fill gv equivalent isotropic parabolic valleys of mass m up to the Fermi wave vector k. They keep their valley, and every electron reaching a disc passes through. hb is ħ, q the elementary charge, and vF the Fermi velocity. D1 is the density of states per volume of one valley at the Fermi level, both spins included, and G1 the conductance of one disc for one valley. A grain has volume Vg and capacitance Cg; spacing is its mean level spacing for one valley and one spin direction, and wesc the rate at which an electron leaves through one disc. eps is the absolute permittivity, and aBs or aB the donor Bohr radius. The film's critical density is taken at k·rho = 2, the Mott density where the Thomas–Fermi screening length equals the Bohr radius.
-/

open Real

namespace FacetConductanceAndCriticalDensitiesIn

/-- The one-valley conductance of the disc, q²·π·rho²·D1·vF/4, equals q²k²rho²/(4πħ), an expression without the mass. -/
theorem sharvin_conductance_eq_of_fermi_wave_vector (k rho m hb q D1 vF G1 : ℝ) (hk : 0 < k) (hrho : 0 < rho) (hm : 0 < m) (hhb : 0 < hb)
    (hq : 0 < q) (eD1 : D1 = m * k / (π ^ 2 * hb ^ 2)) (evF : vF = hb * k / m)
    (eG1 : G1 = q ^ 2 * π * rho ^ 2 * D1 * vF / 4) :
    G1 = q ^ 2 * k ^ 2 * rho ^ 2 / (4 * π * hb) := by
  subst eG1 evF eD1
  field_simp

/-- Planck's constant 2πħ times the escape rate through one disc, divided by the level spacing, equals the one-valley conductance of the disc in units of q²/(πħ). -/
theorem planck_mul_escape_rate_div_spacing_eq_conductance_ratio (k rho m hb q Vg D1 vF G1 spacing wesc : ℝ) (hk : 0 < k) (hrho : 0 < rho) (hm : 0 < m)
    (hhb : 0 < hb) (hq : 0 < q) (hVg : 0 < Vg) (eD1 : D1 = m * k / (π ^ 2 * hb ^ 2))
    (evF : vF = hb * k / m) (eG1 : G1 = q ^ 2 * π * rho ^ 2 * D1 * vF / 4)
    (espacing : spacing = 2 / (Vg * D1)) (ewesc : wesc = vF * π * rho ^ 2 / (4 * Vg)) :
    2 * π * hb * wesc / spacing = G1 / (q ^ 2 / (π * hb)) := by
  subst ewesc espacing eG1 evF eD1
  field_simp

/-- For a disc conductance of q²/(πħ), ħ times the decay rate of an extra charge on the grain (conductance over capacitance) equals 2/π times the charging energy q²/(2Cg). -/
theorem hbar_mul_charge_decay_rate_eq_two_div_pi_charging_energy (hb q Cg : ℝ) (hhb : 0 < hb) (hq : 0 < q) (hCg : 0 < Cg) :
    hb * (q ^ 2 / (π * hb)) / Cg = 2 / π * q ^ 2 / (2 * Cg) := by
  field_simp

/-- The inverse square of the Thomas–Fermi screening length, q²·gv·D1/eps, equals 4·gv·k/(π·aBs). -/
theorem inverse_sq_screening_length_eq_of_bohr_radius (k m hb q gv eps D1 aBs : ℝ) (hk : 0 < k) (hm : 0 < m) (hhb : 0 < hb) (hq : 0 < q)
    (hgv : 0 < gv) (heps : 0 < eps) (eD1 : D1 = m * k / (π ^ 2 * hb ^ 2))
    (eaBs : aBs = 4 * π * eps * hb ^ 2 / (m * q ^ 2)) :
    q ^ 2 * gv * D1 / eps = 4 * gv * k / (π * aBs) := by
  subst eaBs eD1
  field_simp

/-- The critical density of the film divided by the Mott density of the grain interior equals (8·gv·aB/(π·rho))³. -/
theorem film_critical_density_div_mott_density (rho gv aB : ℝ) (hrho : 0 < rho) (hgv : 0 < gv) (haB : 0 < aB) :
    gv * (2 / rho) ^ 3 / (3 * π ^ 2) / (gv * (π / (4 * gv * aB)) ^ 3 / (3 * π ^ 2)) = (8 * gv * aB / (π * rho)) ^ 3 := by
  field_simp
  ring

end FacetConductanceAndCriticalDensitiesIn
